import Mathlib

/-!
# Diffusion-limited filling of an interface layer with dopant

Dopant diffuses with constant diffusivity D from silicon, initially at uniform concentration Cb, into an initially empty layer at a stationary oxide interface. The layer exchanges dopant only with the silicon and stays in linear equilibrium, G = Rr·Cs, where G is the trapped amount per area, Cs the adjacent concentration and Rr the segregation length. In the Langmuir isotherm, Nn is the number of sites per area and z stands for Cs.

At depth x and time t, xi = x/Rr and th = D·t/Rr². The fractional dopant deficit in the silicon is the integral of exp(−eta − (xi + eta)²/(4·th))/√(π·th) over the dimensionless variable eta > 0.

G is 2·Cb/√π times the integral of exp(−s²)·Rr·(1 − exp(−z/Rr)) over s > 0. In this integrand z denotes the length 2·s·√(D·t).
-/

open Real

namespace DiffusionLimitedFillingOfAnInterface

/-- The slope of the Langmuir isotherm Rr·z/(1 + Rr·z/Nn) with respect to the concentration z, taken at z = 0, equals the segregation length Rr. -/
theorem langmuir_isotherm_initial_slope_eq_segregation_length (Rr Nn : ℝ) (hRr : 0 < Rr) (hNn : 0 < Nn) (hne : 1 + Rr * 0 / Nn ≠ 0) :
    deriv (fun z ↦ Rr * z / (1 + Rr * z / Nn)) 0 = Rr := by
  have hder : HasDerivAt (fun z ↦ Rr * z / (1 + Rr * z / Nn)) _ 0 :=
    ((hasDerivAt_id' _).const_mul Rr).fun_div ((((hasDerivAt_id' _).const_mul Rr).div_const Nn).const_add 1) (by positivity)
  rw [hder.deriv]
  ring

/-- Completing the square in the exponent of the deficit integral: for positive xi, th and eta, eta + (xi + eta)²/(4·th) equals (xi + eta + 2·th)²/(4·th) − xi − th. -/
theorem deficit_exponent_complete_square (xi th eta : ℝ) (hxi : 0 < xi) (hth : 0 < th) (heta : 0 < eta) :
    eta + (xi + eta) ^ 2 / (4 * th) = (xi + eta + 2 * th) ^ 2 / (4 * th) - xi - th := by
  field_simp
  ring

/-- At fixed length z > 0, the factor Rr·(1 − exp(−z/Rr)) in the integrand of the trapped amount has derivative 1 − (1 + z/Rr)·exp(−z/Rr) with respect to the segregation length Rr > 0. -/
theorem uptake_integrand_factor_deriv_segregation_length (z Rr : ℝ) (hz : 0 < z) (hRr : 0 < Rr) :
    deriv (fun Rr ↦ Rr * (1 - exp ((-z) / Rr))) Rr = 1 - (1 + z / Rr) * exp ((-z) / Rr) := by
  have hder : HasDerivAt (fun Rr ↦ Rr * (1 - exp ((-z) / Rr))) _ Rr :=
    (hasDerivAt_id' _).fun_mul (((hasDerivAt_const _ (-z)).fun_div (hasDerivAt_id' _) (by positivity)).exp.const_sub 1)
  rw [hder.deriv]
  field_simp
  ring

end DiffusionLimitedFillingOfAnInterface
